import Mathlib

/-!
# Copper deposition with a consumed suppressor: steady slopes and linear stability identities

Copper deposits with current density j = j₀·exp(η/b−gs·θ), where η is the cathodic overpotential, b the voltage per e-fold of current, and gs the blocking strength of a suppressor with uniform coverage θ. The suppressor adsorbs with rate constant k and is consumed by deposition: dθ/dt = k(1−θ)−kθj/j∗. A set voltage U charges the double-layer capacitance C per area through the uncompensated area resistance R: C·dη/dt = (U−η)/R−j.

The scaled quantities are x = j/j∗, x0 = j₀/j∗, rs = Rj∗/b and es = Cbk/j∗. In steady state, θ = 1/(1+x), η/b = log(x/x0)+gs/(1+x) and U/b = η/b+rs·x. The symbol sx stands for gs/(1+x)²−1/x. Tr is the trace of the Jacobian at a steady state and lslow its slow eigenvalue in the limit es → 0, both in units of k; their expressions are taken as hypotheses.
-/

open Real

namespace CopperDepositionWithAConsumedSuppressor

/-- Along the steady curve, the derivative of the scaled overpotential η/b with respect to the scaled current density x is −sx. -/
theorem steady_overpotential_slope (x gs x0 sx : ℝ) (hx : 0 < x) (hgs : 0 < gs) (hx0 : 0 < x0)
    (esx : sx = gs / (1 + x) ^ 2 - 1 / x) :
    deriv (fun x ↦ log (x / x0) + gs / (1 + x)) x = -sx := by
  subst esx
  have hder : HasDerivAt (fun x ↦ log (x / x0) + gs / (1 + x)) _ x :=
    (((hasDerivAt_id' _).div_const x0).log (by positivity)).fun_add ((hasDerivAt_const _ gs).fun_div ((hasDerivAt_id' _).const_add 1) (by positivity))
  rw [hder.deriv]
  field_simp
  ring

/-- The trace of the Jacobian, x(1+x)·sx − (1+rs·x)/(es·rs), can be written as x[(1+x)·sx − 1/es] − 1/(es·rs). -/
theorem jacobian_trace_rearranged (x gs rs es sx Tr : ℝ) (hx : 0 < x) (hgs : 0 < gs) (hrs : 0 < rs) (hes : 0 < es)
    (esx : sx = gs / (1 + x) ^ 2 - 1 / x)
    (eTr : Tr = x * (1 + x) * sx - (1 + rs * x) / (es * rs)) :
    Tr = x * ((1 + x) * sx - 1 / es) - 1 / (es * rs) := by
  subst eTr esx
  field_simp
  ring

/-- The slow eigenvalue in units of k, −x(1+x)(rs−sx)/(1+rs·x), equals the feedback term gs·x/[(1+x)(1+rs·x)] minus the relaxation term 1+x. -/
theorem slow_eigenvalue_eq_feedback_sub_relaxation (x gs rs sx lslow : ℝ) (hx : 0 < x) (hgs : 0 < gs) (hrs : 0 < rs)
    (esx : sx = gs / (1 + x) ^ 2 - 1 / x)
    (elslow : lslow = (-x) * (1 + x) * (rs - sx) / (1 + rs * x)) :
    lslow = gs * x / ((1 + x) * (1 + rs * x)) - (1 + x) := by
  subst elslow esx
  field_simp
  ring

/-- Along the steady curve, the derivative of the scaled set voltage U/b with respect to the scaled current density x is rs − sx. -/
theorem steady_set_voltage_slope (x gs rs x0 sx : ℝ) (hx : 0 < x) (hgs : 0 < gs) (hrs : 0 < rs) (hx0 : 0 < x0)
    (esx : sx = gs / (1 + x) ^ 2 - 1 / x) :
    deriv (fun x ↦ log (x / x0) + gs / (1 + x) + rs * x) x = rs - sx := by
  subst esx
  have hder : HasDerivAt (fun x ↦ log (x / x0) + gs / (1 + x) + rs * x) _ x :=
    ((((hasDerivAt_id' _).div_const x0).log (by positivity)).fun_add ((hasDerivAt_const _ gs).fun_div ((hasDerivAt_id' _).const_add 1) (by positivity))).fun_add ((hasDerivAt_id' _).const_mul rs)
  rw [hder.deriv]
  field_simp
  ring

/-- For blocking strength 27/4 and positive x, the quantity 1 − sx factorizes as (2x−1)²(x+4)/[4x(1+x)²]. -/
theorem one_sub_sx_factorization_at_blocking_27_div_4 (x : ℝ) (hx : 0 < x) :
    1 - (27 / 4 / (1 + x) ^ 2 - 1 / x) = (2 * x - 1) ^ 2 * (x + 4) / (4 * x * (1 + x) ^ 2) := by
  field_simp
  ring

/-- The difference rs − sx between the scaled resistance and the negative of the scaled steady slope, multiplied by x(1+x)², equals the cubic (1+rs·x)(1+x)² − gs·x. -/
theorem load_line_margin_as_cubic (x gs rs sx : ℝ) (hx : 0 < x) (hgs : 0 < gs) (hrs : 0 < rs)
    (esx : sx = gs / (1 + x) ^ 2 - 1 / x) :
    (rs - sx) * x * (1 + x) ^ 2 = (1 + rs * x) * (1 + x) ^ 2 - gs * x := by
  subst esx
  field_simp
  ring

end CopperDepositionWithAConsumedSuppressor
